import Mathlib

/-!
# Space-charge-limited flow of ions slowed to rest in a planar gap

Ions (mass m, charge q, entry speed vv) cross a planar gap of width dd in steady, collisionless, electron-free flow, slowing just to rest at the far electrode, whose potential is V₀ = m·vv²/(2q). A fraction r of the incident current density J returns; G = (1+r)J. With vacuum permittivity ep, j = G/J₀, where J₀ = 2·ep·m·vv³/(9·q·dd²). For the potential φ at distance x from the grounded entrance, w = 1 − φ/V₀ obeys Poisson's equation d²w/d(x/dd)² = 4j/(9√w). The retarding field dφ/dx, in units of V₀/dd, is p locally, f₀ at the entrance and f at the far electrode (unscaled: F_d). The transit time is tau, and th = vv·tau/dd. By Gauss's and Newton's laws, at time s before arrival the field is F_d + G·s/ep, the speed is q(F_d·s + G·s²/(2·ep))/m, and the remaining distance is q(F_d·s²/2 + G·s³/(6·ep))/m.
-/

open Real

namespace SpaceChargeLimitedFlowOfIons

/-- Half the derivative with respect to w of f² + 16j√w/9, the expression for the squared scaled field, equals 4j/(9√w), the right side of the scaled Poisson equation. -/
theorem half_deriv_squared_field_eq_poisson_source (w j f : ℝ) (hw : 0 < w) (hj : 0 < j) (hf : 0 < f) :
    deriv (fun w ↦ f ^ 2 + 16 * j * √w / 9) w / 2 = 4 * j / (9 * √w) := by
  have hder : HasDerivAt (fun w ↦ f ^ 2 + 16 * j * √w / 9) _ w :=
    ((((hasDerivAt_id' _).sqrt (by positivity)).const_mul (16 * j)).div_const 9).const_add (f ^ 2)
  rw [hder.deriv]
  ring

/-- Under the substitution w = ((p² − f²)/(16j/9))², the integrand (dw/dp)/p of the scaled gap width equals 4(p² − f²)/(16j/9)². -/
theorem gap_integrand_in_field_variable (j f p : ℝ) (hj : 0 < j) (hf : 0 < f) (hp : 0 < p) :
    deriv (fun p ↦ ((p ^ 2 - f ^ 2) / (16 * j / 9)) ^ 2) p / p = 4 * (p ^ 2 - f ^ 2) / (16 * j / 9) ^ 2 := by
  have hder : HasDerivAt (fun p ↦ ((p ^ 2 - f ^ 2) / (16 * j / 9)) ^ 2) _ p :=
    ((((hasDerivAt_id' _).fun_pow 2).sub_const (f ^ 2)).div_const (16 * j / 9)).fun_pow 2
  rw [hder.deriv]
  grind

/-- With F_d = 2m(3·dd − vv·tau)/(q·tau²) and G = 6m·ep·(vv·tau − 2·dd)/(q·tau³), the ion's speed at time tau before arrival equals the entry speed vv. -/
theorem speed_at_transit_time_eq_entry_speed (tau m q ep vv dd : ℝ) (htau : 0 < tau) (hm : 0 < m) (hq : 0 < q) (hep : 0 < ep)
    (hvv : 0 < vv) (hdd : 0 < dd) :
    q * (2 * m * (3 * dd - vv * tau) / (q * tau ^ 2) * tau + 6 * m * ep * (vv * tau - 2 * dd) / (q * tau ^ 3) * tau ^ 2 / (2 * ep)) / m = vv := by
  field_simp
  ring

/-- With F_d = 2m(3·dd − vv·tau)/(q·tau²) and G = 6m·ep·(vv·tau − 2·dd)/(q·tau³), the ion's remaining distance at time tau before arrival equals the gap width dd. -/
theorem distance_at_transit_time_eq_gap_width (tau m q ep vv dd : ℝ) (htau : 0 < tau) (hm : 0 < m) (hq : 0 < q) (hep : 0 < ep)
    (hvv : 0 < vv) (hdd : 0 < dd) :
    q * (2 * m * (3 * dd - vv * tau) / (q * tau ^ 2) * tau ^ 2 / 2 + 6 * m * ep * (vv * tau - 2 * dd) / (q * tau ^ 3) * tau ^ 3 / (6 * ep)) / m = dd := by
  field_simp
  ring

/-- Substituting tau = th·dd/vv into the expression for the summed current density G gives 6·ep·m·vv³(th − 2)/(q·dd²·th³). -/
theorem current_in_scaled_transit_time (m q ep vv dd th : ℝ) (hm : 0 < m) (hq : 0 < q) (hep : 0 < ep) (hvv : 0 < vv)
    (hdd : 0 < dd) (hth : 0 < th) :
    6 * m * ep * (vv * (th * dd / vv) - 2 * dd) / (q * (th * dd / vv) ^ 3) = 6 * ep * m * vv ^ 3 * (th - 2) / (q * dd ^ 2 * th ^ 3) := by
  field_simp

/-- Substituting tau = th·dd/vv into the expression for the field F_d at the far electrode gives 2m·vv²(3 − th)/(q·dd·th²). -/
theorem end_field_in_scaled_transit_time (m q vv dd th : ℝ) (hm : 0 < m) (hq : 0 < q) (hvv : 0 < vv) (hdd : 0 < dd) (hth : 0 < th) :
    2 * m * (3 * dd - vv * (th * dd / vv)) / (q * (th * dd / vv) ^ 2) = 2 * m * vv ^ 2 * (3 - th) / (q * dd * th ^ 2) := by
  field_simp

/-- For th > 0, the factor (th − 2)/th³ in G has the derivative 2(3 − th)/th⁴ with respect to the scaled transit time th. -/
theorem deriv_current_factor (th : ℝ) (hth : 0 < th) :
    deriv (fun th ↦ (th - 2) / th ^ 3) th = 2 * (3 - th) / th ^ 4 := by
  have hder : HasDerivAt (fun th ↦ (th - 2) / th ^ 3) _ th :=
    ((hasDerivAt_id' _).sub_const 2).fun_div ((hasDerivAt_id' _).fun_pow 3) (by positivity)
  rw [hder.deriv]
  field_simp
  ring

/-- At th = 3, the expression for G equals 2·ep·m·vv³/(9·q·dd²), which is J₀. -/
theorem current_at_scaled_transit_time_three (m q ep vv dd : ℝ) (hm : 0 < m) (hq : 0 < q) (hep : 0 < ep) (hvv : 0 < vv) (hdd : 0 < dd) :
    6 * ep * m * vv ^ 3 * (3 - 2) / (q * dd ^ 2 * 3 ^ 3) = 2 * ep * m * vv ^ 3 / (9 * q * dd ^ 2) := by
  ring

/-- With f = 4(3 − th)/th² and j = 27(th − 2)/th³, the scaled entrance field f₀ = f + (4/9)·th·j equals 4(2·th − 3)/th². -/
theorem entrance_field_in_scaled_transit_time (th : ℝ) (hth : 0 < th) :
    4 * (3 - th) / th ^ 2 + 4 / 9 * th * 27 * (th - 2) / th ^ 3 = 4 * (2 * th - 3) / th ^ 2 := by
  field_simp
  ring

/-- The scaled fields f₀ = 4(2·th − 3)/th² and f = 4(3 − th)/th² satisfy f₀ + 2f = 12/th². -/
theorem entrance_field_add_twice_end_field (th : ℝ) (hth : 0 < th) :
    4 * (2 * th - 3) / th ^ 2 + 8 * (3 - th) / th ^ 2 = 12 / th ^ 2 := by
  ring

/-- The scaled fields f₀ = 4(2·th − 3)/th² and f = 4(3 − th)/th² satisfy f₀ + f = 4/th. -/
theorem entrance_field_add_end_field (th : ℝ) (hth : 0 < th) :
    4 * (2 * th - 3) / th ^ 2 + 4 * (3 - th) / th ^ 2 = 4 / th := by
  field_simp
  ring

/-- The scaled fields f₀ = 4(2·th − 3)/th² and f = 4(3 − th)/th² and the scaled current j = 27(th − 2)/th³ satisfy f₀² − f² = 16j/9. -/
theorem difference_of_squared_electrode_fields (th : ℝ) (hth : 0 < th) :
    (4 * (2 * th - 3) / th ^ 2) ^ 2 - (4 * (3 - th) / th ^ 2) ^ 2 = 16 / 9 * 27 * (th - 2) / th ^ 3 := by
  field_simp
  ring

end SpaceChargeLimitedFlowOfIons
